import Mathlib

/-!
# Landau–Zener transition under strong dephasing: hopping rate and integrating factor

Two diabatic states with Hamiltonian ½(ε·σz + dl·σx) are swept through a crossing. The splitting ε = vv·t runs from −εₘ to +εₘ, with t the time and vv the sweep rate. Here dl is the minimum gap (twice the coupling matrix element), hb is ħ, and g is the rate at which pure dephasing damps the off-diagonal density matrix elements in a Lindblad equation. The dimensionless quantities are x = ε/(hb·g), Xs = εₘ/(hb·g), lam = dl²/(hb·vv) and η = vv/(hb·g²). For fast dephasing, dropping a term proportional to lam·η leaves dz/dx = −lam·z/(1 + x²) for the population difference z. Equivalently, dz/dt = −2·Wt·z, where Wt is the hopping rate at time t, equal in both directions. Gx is the value at x of the integrating factor used to bound the dropped term's effect.
-/

open Real

namespace LandauZenerTransitionUnderStrongDephasing

/-- With x = vv·t/(hb·g) and lam = dl²/(hb·vv), the coefficient lam/(1 + x²) multiplied by dx/dt = vv/(hb·g) equals twice the Lorentzian hopping rate Wt = [dl²/(2·hb²)]·g/[g² + (vv·t/hb)²]. -/
theorem rescaled_decay_rate_eq_twice_hopping_rate (t dl g hb vv Wt : ℝ) (hdl : 0 < dl) (hg : 0 < g) (hhb : 0 < hb) (hvv : 0 < vv)
    (hne : g ^ 2 + (vv * t / hb) ^ 2 ≠ 0) (hne1 : 1 + (vv * t / (hb * g)) ^ 2 ≠ 0)
    (eWt : Wt = dl ^ 2 / (2 * hb ^ 2) * g / (g ^ 2 + (vv * t / hb) ^ 2)) :
    dl ^ 2 / (hb * vv) * (vv / (hb * g)) / (1 + (vv * t / (hb * g)) ^ 2) = 2 * Wt := by
  subst eWt
  field_simp

/-- The integrating factor Gx = exp(lam·(arctan x − arctan Xs)) has the derivative lam·Gx/(1 + x²) with respect to x. -/
theorem deriv_integrating_factor (x lam Xs Gx : ℝ) (hlam : 0 < lam) (hXs : 0 < Xs) (hne : 1 + x ^ 2 ≠ 0)
    (eGx : Gx = exp (lam * (arctan x - arctan Xs))) :
    deriv (fun x ↦ exp (lam * (arctan x - arctan Xs))) x = lam * Gx / (1 + x ^ 2) := by
  subst eGx
  have hder : HasDerivAt (fun x ↦ exp (lam * (arctan x - arctan Xs))) _ x :=
    (((hasDerivAt_id' _).arctan.sub_const (arctan Xs)).const_mul lam).exp
  rw [hder.deriv]
  ring

/-- The product of lam = dl²/(hb·vv) and η = vv/(hb·g²) equals the squared ratio of the minimum gap dl to the dephasing energy hb·g, whatever the sweep rate vv > 0. -/
theorem lam_mul_eta_eq_sq_gap_over_dephasing_energy (dl g hb vv : ℝ) (hdl : 0 < dl) (hg : 0 < g) (hhb : 0 < hb) (hvv : 0 < vv) :
    dl ^ 2 / (hb * vv) * (vv / (hb * g ^ 2)) = (dl / (hb * g)) ^ 2 := by
  field_simp

end LandauZenerTransitionUnderStrongDephasing
